import Mathlib

/-!
# Spin coefficients in the boost generator and the centre of energy of a massive particle

A free relativistic particle has mass m > 0, positive energy E, momentum p, canonical position x and spin s, with ħ = c = 1 and p² = E² − m². Its boost generator at time t has the trial form K = (xE + Ex)/2 − tp + f(E) s×p. The following operator results are taken as premises. For nonzero spin, the Poincaré commutator of two boosts requires f′ = f² and 2Ef + p²f′ = −1. With the solution smooth at E = m, f = −1/(E + m), the centre of energy is R = x + g(E) s×p, where g = −1/[E(E + m)].

In the theorems, mass is m, ee is E, ff is a real variable standing for f, fplus is −1/(E + m) and fminus is −1/(E − m). Primes and deriv denote derivatives with respect to E.
-/

open Real

namespace SpinCoefficientsInTheBoostGenerator

/-- For positive m, E and f, the quadratic (E² − m²)f² + 2Ef + 1 equals the product [(E + m)f + 1][(E − m)f + 1]. -/
theorem boost_coefficient_quadratic_factorises (mass ee ff : ℝ) (hmass : 0 < mass) (hee : 0 < ee) (hff : 0 < ff) :
    (ee ^ 2 - mass ^ 2) * ff ^ 2 + 2 * ee * ff + 1 = ((ee + mass) * ff + 1) * ((ee - mass) * ff + 1) := by
  ring

/-- For positive m and E, the coefficient f = −1/(E + m) satisfies f′ = f². -/
theorem deriv_fplus_eq_square (mass ee fplus : ℝ) (hmass : 0 < mass) (hee : 0 < ee)
    (efplus : fplus = (-1) / (ee + mass)) :
    deriv (fun ee ↦ (-1) / (ee + mass)) ee = fplus ^ 2 := by
  subst efplus
  have hder : HasDerivAt (fun ee ↦ (-1) / (ee + mass)) _ ee :=
    (hasDerivAt_const _ (-1)).fun_div ((hasDerivAt_id' _).add_const mass) (by positivity)
  rw [hder.deriv]
  field_simp
  ring

/-- For positive m and E with E ≠ m, the coefficient f = −1/(E − m) satisfies f′ = f². -/
theorem deriv_fminus_eq_square (mass ee fminus : ℝ) (hmass : 0 < mass) (hee : 0 < ee) (hne : ee - mass ≠ 0)
    (efminus : fminus = (-1) / (ee - mass)) :
    deriv (fun ee ↦ (-1) / (ee - mass)) ee = fminus ^ 2 := by
  subst efminus
  have hder : HasDerivAt (fun ee ↦ (-1) / (ee - mass)) _ ee :=
    (hasDerivAt_const _ (-1)).fun_div ((hasDerivAt_id' _).sub_const mass) hne
  rw [hder.deriv]
  field_simp
  ring

/-- For positive m and E, the coefficient f = −1/(E + m) satisfies 2Ef + (E² − m²)f′ = −1. -/
theorem fplus_satisfies_linear_boost_condition (mass ee fplus : ℝ) (hmass : 0 < mass) (hee : 0 < ee)
    (efplus : fplus = (-1) / (ee + mass)) :
    2 * ee * fplus + (ee ^ 2 - mass ^ 2) * deriv (fun ee ↦ (-1) / (ee + mass)) ee = -1 := by
  subst efplus
  have hder : HasDerivAt (fun ee ↦ (-1) / (ee + mass)) _ ee :=
    (hasDerivAt_const _ (-1)).fun_div ((hasDerivAt_id' _).add_const mass) (by positivity)
  rw [hder.deriv]
  field_simp
  ring

/-- For positive m and E with E ≠ m, the coefficient f = −1/(E − m) satisfies 2Ef + (E² − m²)f′ = −1. -/
theorem fminus_satisfies_linear_boost_condition (mass ee fminus : ℝ) (hmass : 0 < mass) (hee : 0 < ee) (hne : ee - mass ≠ 0)
    (efminus : fminus = (-1) / (ee - mass)) :
    2 * ee * fminus + (ee ^ 2 - mass ^ 2) * deriv (fun ee ↦ (-1) / (ee - mass)) ee = -1 := by
  subst efminus
  have hder : HasDerivAt (fun ee ↦ (-1) / (ee - mass)) _ ee :=
    (hasDerivAt_const _ (-1)).fun_div ((hasDerivAt_id' _).sub_const mass) hne
  rw [hder.deriv]
  field_simp
  ring

/-- For positive m and E, the coefficient g = −1/[E(E + m)] of s×p in the centre of energy has the derivative g′ = (2E + m)/[E²(E + m)²]. -/
theorem deriv_centre_of_energy_coefficient (mass ee : ℝ) (hmass : 0 < mass) (hee : 0 < ee) :
    deriv (fun ee ↦ (-1) / (ee * (ee + mass))) ee = (2 * ee + mass) / (ee ^ 2 * (ee + mass) ^ 2) := by
  have hder : HasDerivAt (fun ee ↦ (-1) / (ee * (ee + mass))) _ ee :=
    (hasDerivAt_const _ (-1)).fun_div ((hasDerivAt_id' _).fun_mul ((hasDerivAt_id' _).add_const mass)) (by positivity)
  rw [hder.deriv]
  ring

end SpinCoefficientsInTheBoostGenerator
